import Mathlib

/-!
# Growth of a pyramidal silicon hillock under a square etch mask

An inert, flat, square mask of half-width wm shields Si(100) during wet etching, and a pyramidal hillock with four equivalent facets and stable edges forms beneath it. The floor and the facets etch at constant rates vv and rf along their normals, and the facets are inclined to the floor by the angle al. Time tt starts when the etch front reaches the mask underside; x is the horizontal distance from the mask centre and z the height above the underside. The undercut, measured inward from the mask edge, grows at the rate uq = rf/sin al. The horizontal run of a facet, from the underside to its foot, grows at the rate pp = vv·cot al. The mask leaves when the undercut reaches wm. From then on, while the hillock lasts, its height above the floor is vv·(wm + (pp − uq)·tt)/pp.
-/

open Real

namespace GrowthOfAPyramidalSiliconHillock

/-- The facet plane is the zero set of x·sin al + z·cos al − wm·sin al + rf·tt. The time derivative of this function, divided by the magnitude of its spatial gradient, equals the facet etch rate rf. -/
theorem facet_normal_speed_eq_etch_rate (x z tt wm rf al : ℝ) (hx : 0 < x) (hz : 0 < z) (htt : 0 < tt) (hwm : 0 < wm)
    (hrf : 0 < rf) (hal : 0 < al)
    (hne : √((deriv (fun x ↦ x * sin al + z * cos al - wm * sin al + rf * tt) x) ^ 2 + (deriv (fun z ↦ x * sin al + z * cos al - wm * sin al + rf * tt) z) ^ 2) ≠ 0) :
    deriv (fun tt ↦ x * sin al + z * cos al - wm * sin al + rf * tt) tt / √((deriv (fun x ↦ x * sin al + z * cos al - wm * sin al + rf * tt) x) ^ 2 + (deriv (fun z ↦ x * sin al + z * cos al - wm * sin al + rf * tt) z) ^ 2) = rf := by
  have hder1 : HasDerivAt (fun tt ↦ x * sin al + z * cos al - wm * sin al + rf * tt) _ tt :=
    ((hasDerivAt_id' _).const_mul rf).const_add (x * sin al + z * cos al - wm * sin al)
  have hder2 : HasDerivAt (fun x ↦ x * sin al + z * cos al - wm * sin al + rf * tt) _ x :=
    ((((hasDerivAt_id' _).mul_const (sin al)).add_const (z * cos al)).sub_const (wm * sin al)).add_const (rf * tt)
  have hder3 : HasDerivAt (fun z ↦ x * sin al + z * cos al - wm * sin al + rf * tt) _ z :=
    ((((hasDerivAt_id' _).mul_const (cos al)).const_add (x * sin al)).sub_const (wm * sin al)).add_const (rf * tt)
  rw [hder1.deriv, hder2.deriv, hder3.deriv]
  norm_num

/-- At the release time wm/uq, the expression for the hillock height after release takes the value vv·wm/uq, the floor depth at that time. -/
theorem hillock_height_at_mask_release (wm vv pp uq : ℝ) (hwm : 0 < wm) (hvv : 0 < vv) (hpp : 0 < pp) (huq : 0 < uq) :
    vv * (wm + (pp - uq) * (wm / uq)) / pp = vv * wm / uq := by
  field_simp
  ring

/-- The time derivative of the hillock height after release is vv·(1 − uq/pp). -/
theorem hillock_growth_rate_after_release (tt wm vv pp uq : ℝ) (htt : 0 < tt) (hwm : 0 < wm) (hvv : 0 < vv) (hpp : 0 < pp)
    (huq : 0 < uq) :
    deriv (fun tt ↦ vv * (wm + (pp - uq) * tt) / pp) tt = vv * (1 - uq / pp) := by
  have hder : HasDerivAt (fun tt ↦ vv * (wm + (pp - uq) * tt) / pp) _ tt :=
    ((((hasDerivAt_id' _).const_mul (pp - uq)).const_add wm).const_mul vv).div_const pp
  rw [hder.deriv]
  field_simp

/-- The derivative of the facet inclination arctan(vv/pp) with respect to the floor etch rate vv, at fixed pp, is pp/(vv² + pp²). -/
theorem deriv_facet_angle_wrt_floor_rate (vv pp : ℝ) (hvv : 0 < vv) (hpp : 0 < pp) :
    deriv (fun vv ↦ arctan (vv / pp)) vv = pp / (vv ^ 2 + pp ^ 2) := by
  have hder : HasDerivAt (fun vv ↦ arctan (vv / pp)) _ vv :=
    ((hasDerivAt_id' _).div_const pp).arctan
  rw [hder.deriv]
  field_simp
  ring

/-- The derivative of the facet inclination arctan(vv/pp) with respect to the growth rate pp of the facet run, at fixed vv, is −vv/(vv² + pp²). -/
theorem deriv_facet_angle_wrt_run_rate (vv pp : ℝ) (hvv : 0 < vv) (hpp : 0 < pp) :
    deriv (fun pp ↦ arctan (vv / pp)) pp = (-vv) / (vv ^ 2 + pp ^ 2) := by
  have hder : HasDerivAt (fun pp ↦ arctan (vv / pp)) _ pp :=
    ((hasDerivAt_const _ vv).fun_div (hasDerivAt_id' _) (by positivity)).arctan
  rw [hder.deriv]
  field_simp
  ring

/-- The derivative of the logarithm of the facet etch rate uq·sin al with respect to the inclination al, at a fixed undercut rate uq, is the cotangent of al. -/
theorem deriv_log_facet_rate_wrt_angle (uq al : ℝ) (huq : 0 < uq) (hal : 0 < al) (hne : sin al ≠ 0) :
    deriv (fun al ↦ log (uq * sin al)) al = cos al / sin al := by
  have hder : HasDerivAt (fun al ↦ log (uq * sin al)) _ al :=
    ((hasDerivAt_id' _).sin.const_mul uq).log (by positivity)
  rw [hder.deriv]
  field_simp

/-- The derivative of the hillock height after release with respect to the undercut rate uq, with time and the other parameters fixed, is −vv·tt/pp. -/
theorem deriv_hillock_height_wrt_undercut_rate (tt wm vv pp uq : ℝ) (htt : 0 < tt) (hwm : 0 < wm) (hvv : 0 < vv) (hpp : 0 < pp)
    (huq : 0 < uq) :
    deriv (fun uq ↦ vv * (wm + (pp - uq) * tt) / pp) uq = (-vv) * tt / pp := by
  have hder : HasDerivAt (fun uq ↦ vv * (wm + (pp - uq) * tt) / pp) _ uq :=
    (((((hasDerivAt_id' _).const_sub pp).mul_const tt).const_add wm).const_mul vv).div_const pp
  rw [hder.deriv]
  ring

/-- The derivative of the hillock height after release with respect to the growth rate pp of the facet run, with time and the other parameters fixed, is vv·(uq·tt − wm)/pp². -/
theorem deriv_hillock_height_wrt_run_rate (tt wm vv pp uq : ℝ) (htt : 0 < tt) (hwm : 0 < wm) (hvv : 0 < vv) (hpp : 0 < pp)
    (huq : 0 < uq) :
    deriv (fun pp ↦ vv * (wm + (pp - uq) * tt) / pp) pp = vv * (uq * tt - wm) / pp ^ 2 := by
  have hder : HasDerivAt (fun pp ↦ vv * (wm + (pp - uq) * tt) / pp) _ pp :=
    (((((hasDerivAt_id' _).sub_const uq).mul_const tt).const_add wm).const_mul vv).fun_div (hasDerivAt_id' _) (by positivity)
  rw [hder.deriv]
  ring

end GrowthOfAPyramidalSiliconHillock
